import Mathlib

/-!
# Electronic thermal pressure with Fermi–Dirac smearing

A fixed number of electrons occupies a cell of volume v at chemical potential μ and smearing width w = k_BT. A level of energy en has reduced energy x = (en − μ)/w and occupation f = 1/(exp x + 1). Its entropy in units of k_B, s = −f ln f − (1 − f) ln(1 − f), equals ln(1 + exp(−x)) + x/(exp x + 1) for x > 0.

For free electrons, the number of levels below en is, up to a constant factor, M = v·(√en)³. The density of states is g = ∂M/∂en, and p = ∂M/∂v is the pressure per unit energy carried by filled levels. With a the electron density and b the Fermi energy, the zero-temperature pressure (2/5)ab and the thermal pressure (π²/6)aw²/b, valid to order w² for w ≪ b, are taken as given.
-/

open Real

namespace ElectronicThermalPressureWithFermiDirac

/-- For reduced energy x > 0, the entropy s of a level and its Fermi–Dirac occupation f satisfy ds/dx = x·df/dx. -/
theorem entropy_deriv_eq_reduced_energy_mul_occupation_deriv (x : ℝ) (hx : 0 < x) :
    deriv (fun x ↦ log (1 + exp (-x)) + x / (exp x + 1)) x = x * deriv (fun x ↦ 1 / (exp x + 1)) x := by
  have hder1 : HasDerivAt (fun x ↦ log (1 + exp (-x)) + x / (exp x + 1)) _ x :=
    (((hasDerivAt_id' _).fun_neg.exp.const_add 1).log (by positivity)).fun_add ((hasDerivAt_id' _).fun_div ((hasDerivAt_id' _).exp.add_const 1) (by positivity))
  have hder2 : HasDerivAt (fun x ↦ 1 / (exp x + 1)) _ x :=
    (hasDerivAt_const _ 1).fun_div ((hasDerivAt_id' _).exp.add_const 1) (by positivity)
  rw [hder1.deriv, hder2.deriv]
  simp only [Real.exp_add, Real.exp_sub, Real.exp_neg]
  field_simp
  ring

/-- For the free-electron level count M = v·(√en)³ at positive volume and energy, ∂M/∂v = 2·en·(∂M/∂en)/(3v), that is, p = 2·en·g/(3v). -/
theorem free_electron_level_pressure_from_density_of_states (v en : ℝ) (hv : 0 < v) (hen : 0 < en) :
    deriv (fun v ↦ v * (√en) ^ 3) v = 2 * en * deriv (fun en ↦ v * (√en) ^ 3) en / (3 * v) := by
  have hder1 : HasDerivAt (fun v ↦ v * (√en) ^ 3) _ v :=
    (hasDerivAt_id' _).mul_const ((√en) ^ 3)
  have hder2 : HasDerivAt (fun en ↦ v * (√en) ^ 3) _ en :=
    (((hasDerivAt_id' _).sqrt (by positivity)).fun_pow 3).const_mul v
  rw [hder1.deriv, hder2.deriv]
  grind

/-- For positive density a, Fermi energy b and smearing width w, the zero-temperature pressure (2/5)ab and the thermal pressure (π²/6)aw²/b add up to (2/5)ab·[1 + (5π²/12)(w/b)²]. -/
theorem free_electron_pressure_sum_in_factored_form (a b w : ℝ) (ha : 0 < a) (hb : 0 < b) (hw : 0 < w) :
    2 / 5 * a * b + π ^ 2 / 6 * a * w ^ 2 / b = 2 / 5 * a * b * (1 + 5 * π ^ 2 / 12 * (w / b) ^ 2) := by
  field_simp
  ring

end ElectronicThermalPressureWithFermiDirac
